import Mathlib

/-!
# Hydride and fluoride on Si(111) in buffered HF: relaxation and temperature dependence

A Si(111) surface in buffered HF of fixed composition carries only hydride and fluoride sites. Three processes act, each first order in its site fraction: exchange of hydride for fluoride with rate constant p, removal of fluorinated silicon atoms by back-bond attack with rate constant q, and the reverse exchange of fluoride for hydride with rate constant s. Removal is taken as irreversible, and each removal returns one hydride site. The time is t.

For the temperature dependence, x is the absolute temperature and g = (E₁ − E₂)/k, where E₁ is the barrier of the exchange of hydride for fluoride, E₂ the barrier of removal and k Boltzmann's constant. The barriers are constant, E₁ is greater than E₂, and the two rate constants have equal prefactors, so that their ratio p/q is exp(−g/x).
-/

open Real

namespace HydrideAndFluorideOnSiIn

/-- A fluoride fraction that starts at 1 and relaxes exponentially toward p/(p + q + s) with rate constant p + q + s satisfies the rate balance of exchange, removal and reverse exchange at every time t > 0. -/
theorem fluoride_fraction_satisfies_rate_balance (p q s t : ℝ) (hp : 0 < p) (hq : 0 < q) (hs : 0 < s) (ht : 0 < t) :
    deriv (fun t ↦ p / (p + q + s) + (1 - p / (p + q + s)) * exp ((-(p + q + s)) * t)) t = p * (1 - (p / (p + q + s) + (1 - p / (p + q + s)) * exp ((-(p + q + s)) * t))) - (q + s) * (p / (p + q + s) + (1 - p / (p + q + s)) * exp ((-(p + q + s)) * t)) := by
  have hder : HasDerivAt (fun t ↦ p / (p + q + s) + (1 - p / (p + q + s)) * exp ((-(p + q + s)) * t)) _ t :=
    (((hasDerivAt_id' _).const_mul (-(p + q + s))).exp.const_mul (1 - p / (p + q + s))).const_add (p / (p + q + s))
  rw [hder.deriv]
  field_simp
  ring

/-- The derivative of the logarithm of the rate constant ratio exp(−g/x) with respect to the temperature x is g/x². -/
theorem temperature_derivative_of_log_rate_constant_ratio (x g : ℝ) (hx : 0 < x) (hg : 0 < g) :
    deriv (fun x ↦ log (exp ((-g) / x))) x = g / x ^ 2 := by
  have hder : HasDerivAt (fun x ↦ log (exp ((-g) / x))) _ x :=
    ((hasDerivAt_const _ (-g)).fun_div (hasDerivAt_id' _) (by positivity)).exp.log (by positivity)
  rw [hder.deriv]
  field_simp
  ring

end HydrideAndFluorideOnSiIn
